import Mathlib

/-!
# Damping kernel and mode densities of an inductor closed through a parallel RC

An inductor L is closed through a resistor R parallel to a capacitor C. Its charge has the Laplace-transformed damping kernel g(z) = γω_D/(z + ω_D), with γ = R/L and ω_D = 1/(RC). The resistor is modelled as a shorted lossless line of impedance R and one-way delay τ. Modes of angular frequency w satisfy wτ + arctan(w/ω_D − γ/w) = (n + ½)π, n = 0, 1, …; for the bath alone (inductor disconnected), γ/w is dropped. The left side's w-derivative is π times the mode density.

In the first theorem p = R, u = C and v = L; in the last, p = ω_D. The rates l1, l2 are defined by z² + ω_D·z + γω_D = (z + l1)(z + l2), so ω_D = l1 + l2 and γω_D = l1·l2. All variables are assumed real and positive; for l1, l2 this requires ω_D ≥ 4γ.
-/

open Real

namespace DampingKernelAndModeDensitiesOf

/-- The impedance R/(1 + zRC) of the parallel resistor and capacitor, divided by L, equals the damping kernel γω_D/(z + ω_D), with γ = R/L and ω_D = 1/(RC). -/
theorem parallel_rc_impedance_over_inductance_eq_damping_kernel (z p u v : ℝ) (hz : 0 < z) (hp : 0 < p) (hu : 0 < u) (hv : 0 < v) :
    p / (1 + z * p * u) / v = p / v * (1 / (p * u)) / (z + 1 / (p * u)) := by
  field_simp
  ring

/-- For real positive rates l1 and l2, the sum z + g(z) equals (z + l1)(z + l2)/(z + ω_D), where ω_D = l1 + l2. -/
theorem z_add_damping_kernel_factorization (z l1 l2 : ℝ) (hz : 0 < z) (hl1 : 0 < l1) (hl2 : 0 < l2) :
    z + l1 * l2 / (z + l1 + l2) = (z + l1) * (z + l2) / (z + l1 + l2) := by
  field_simp
  ring

/-- For real positive rates l1 and l2, the derivative with respect to w of the phase arctan(w/ω_D − γ/w) in the whole circuit's mode condition is the sum of the Lorentzians l1/(w² + l1²) and l2/(w² + l2²). -/
theorem deriv_circuit_phase_eq_sum_of_two_lorentzians (w l1 l2 : ℝ) (hw : 0 < w) (hl1 : 0 < l1) (hl2 : 0 < l2) :
    deriv (fun w ↦ arctan (w / (l1 + l2) - l1 * l2 / ((l1 + l2) * w))) w = l1 / (w ^ 2 + l1 ^ 2) + l2 / (w ^ 2 + l2 ^ 2) := by
  have hder : HasDerivAt (fun w ↦ arctan (w / (l1 + l2) - l1 * l2 / ((l1 + l2) * w))) _ w :=
    (((hasDerivAt_id' _).div_const (l1 + l2)).fun_sub ((hasDerivAt_const _ (l1 * l2)).fun_div ((hasDerivAt_id' _).const_mul (l1 + l2)) (by positivity))).arctan
  rw [hder.deriv]
  field_simp
  ring

/-- The derivative with respect to w of the phase arctan(w/ω_D) in the mode condition of the bath alone is the Lorentzian ω_D/(w² + ω_D²). Here p stands for ω_D. -/
theorem deriv_bath_phase_eq_lorentzian (w p : ℝ) (hw : 0 < w) (hp : 0 < p) :
    deriv (fun w ↦ arctan (w / p)) w = p / (w ^ 2 + p ^ 2) := by
  have hder : HasDerivAt (fun w ↦ arctan (w / p)) _ w :=
    ((hasDerivAt_id' _).div_const p).arctan
  rw [hder.deriv]
  field_simp
  ring

end DampingKernelAndModeDensitiesOf
